import Mathlib

/-!
# Edge slope and optimum bake time of a chemically amplified resist

A chemically amplified resist with a sinusoidal acid image is baked. The acid diffuses with constant diffusivity D and is not lost, and deprotection is of first order in both acid and protected groups. The edge is the position where the acid concentration equals its mean.

Here t is the bake time, b is the deprotection rate constant at the mean acid concentration, and a = q²D is the decay rate of the acid modulation, with q = 2π/pitch. The spatial slope of the protected fraction at the edge is (1 − exp(−a t)) exp(−b t) times a factor independent of t.

The slope is steepest at the bake time t*. The symbol u stands for the product a t*, and the condition for the maximum gives b t* = u/(exp u − 1).
-/

open Real

namespace EdgeSlopeAndOptimumBakeTime

/-- The derivative with respect to bake time of the time-dependent part of the edge slope, (1 − exp(−a t)) exp(−b t), is exp(−b t) ((a + b) exp(−a t) − b). -/
theorem deriv_edge_slope_wrt_bake_time (t a b : ℝ) (ht : 0 < t) (ha : 0 < a) (hb : 0 < b) :
    deriv (fun t ↦ (1 - exp ((-a) * t)) * exp ((-b) * t)) t = exp ((-b) * t) * ((a + b) * exp ((-a) * t) - b) := by
  have hder : HasDerivAt (fun t ↦ (1 - exp ((-a) * t)) * exp ((-b) * t)) _ t :=
    (((hasDerivAt_id' _).const_mul (-a)).exp.const_sub 1).fun_mul ((hasDerivAt_id' _).const_mul (-b)).exp
  rw [hder.deriv]
  ring

/-- The logarithmic derivative of b t* = u/(exp u − 1) with respect to ln u equals 1 − u − b t*. -/
theorem log_deriv_reduced_optimum_time (u : ℝ) (hu : 0 < u) (hne : exp u - 1 ≠ 0) :
    u * deriv (fun u ↦ log (u / (exp u - 1))) u = 1 - u - u / (exp u - 1) := by
  have hder : HasDerivAt (fun u ↦ log (u / (exp u - 1))) _ u :=
    ((hasDerivAt_id' _).fun_div ((hasDerivAt_id' _).exp.sub_const 1) hne).log (by positivity)
  rw [hder.deriv]
  field_simp
  ring

/-- The expression u + b t* − 1, with b t* written as u/(exp u − 1), equals u/(1 − exp(−u)) − 1. -/
theorem neg_log_deriv_eq_closed_form (u : ℝ) (hu : 0 < u) (hne : exp u - 1 ≠ 0) (hne1 : 1 - exp (-u) ≠ 0) :
    u + u / (exp u - 1) - 1 = u / (1 - exp (-u)) - 1 := by
  simp only [Real.exp_add, Real.exp_sub, Real.exp_neg]
  field_simp
  ring

end EdgeSlopeAndOptimumBakeTime
